import Mathlib

/-!
# Surface composition of a 1:1 compound during etching

A 1:1 compound AB is etched in a gas at fixed pressure. Its surface layer holds a fixed number of atoms, a fraction th of them A and 1 − th of them B. Removal is first order, with positive rate coefficients ra for A and rb for B that do not depend on th and are constant in time at fixed temperature. Each removed atom uncovers a bulk atom, which is A or B with probability 1/2. There is no redeposition and no diffusion. The rate of change of th with time t is therefore the loss −ra·th plus half the total removal rate ra·th + rb·(1 − th). The symbol th0 denotes the fraction of A at t = 0.
-/

open Real

namespace SurfaceCompositionOfACompoundDuring

/-- The loss of A by removal and its gain by uncovering of bulk atoms add up to half the removal rate of B minus half that of A, (rb·(1 − th) − ra·th)/2. -/
theorem net_rate_eq_half_difference_of_removal_rates (th ra rb : ℝ) (hth : 0 < th) (hra : 0 < ra) (hrb : 0 < rb) :
    (-ra) * th + (ra * th + rb * (1 - th)) / 2 = (rb * (1 - th) - ra * th) / 2 := by
  ring

/-- The net rate of change of the A fraction is zero when that fraction equals 1/(1 + ra/rb). -/
theorem net_rate_vanishes_at_steady_fraction (ra rb : ℝ) (hra : 0 < ra) (hrb : 0 < rb) :
    (rb * (1 - 1 / (1 + ra / rb)) - ra * (1 / (1 + ra / rb))) / 2 = 0 := by
  field_simp
  ring

/-- An A fraction that relaxes exponentially at the rate (ra + rb)/2 from th0 > 0 toward the steady value 1/(1 + ra/rb) satisfies d(th)/dt = (rb·(1 − th) − ra·th)/2 at every time t > 0. -/
theorem exponential_relaxation_solves_rate_equation (th0 ra rb t : ℝ) (hth0 : 0 < th0) (hra : 0 < ra) (hrb : 0 < rb) (ht : 0 < t) :
    deriv (fun t ↦ 1 / (1 + ra / rb) + (th0 - 1 / (1 + ra / rb)) * exp ((-(ra + rb)) * t / 2)) t = (rb * (1 - (1 / (1 + ra / rb) + (th0 - 1 / (1 + ra / rb)) * exp ((-(ra + rb)) * t / 2))) - ra * (1 / (1 + ra / rb) + (th0 - 1 / (1 + ra / rb)) * exp ((-(ra + rb)) * t / 2))) / 2 := by
  have hder : HasDerivAt (fun t ↦ 1 / (1 + ra / rb) + (th0 - 1 / (1 + ra / rb)) * exp ((-(ra + rb)) * t / 2)) _ t :=
    ((((hasDerivAt_id' _).const_mul (-(ra + rb))).div_const 2).exp.const_mul (th0 - 1 / (1 + ra / rb))).const_add (1 / (1 + ra / rb))
  rw [hder.deriv]
  field_simp
  ring

end SurfaceCompositionOfACompoundDuring
